import Mathlib

/-!
# Kinetic energy of Harriman's determinant for a given electron density

In atomic units, M same-spin electrons with density n occupy Harriman orbitals √(n/M)·exp(ikf(x)), with labels k = j − (M−1)/2, j = 0,…,M−1. Here f′ = 2πn̄/M, and n̄ counts electrons per unit length along x. Their determinant has kinetic energy T_W = ½‖∇√n‖² plus the phase energy (2π²/M³)(Σk²)∫n̄³dx. The bound ∫n̄³dx ≤ 2M²T_x, with T_x = ½‖∂√n/∂x‖², is taken as given; in phase_energy_bound_simplifies, b is T_x.

The last three theorems concern two same-spin electrons with density n = (2a³/π)exp(−2ar), so ∫(n/r)d³r = 2a. In the two kinetic_lower_bound theorems, b is an auxiliary nuclear charge, whose two lowest hydrogenic levels bound the kinetic energy below by 2ab − 5b²/8. In the last theorem, z is the actual nuclear charge and b is the ratio 1 + 13π²/108 of the determinant's kinetic energy to T_W = a².
-/

open Real

namespace KineticEnergyOfHarrimanSDeterminant

/-- The squared factor (2π/M)² from f′², multiplied by the kinetic factor ½ and the orbital normalisation 1/M, equals the prefactor 2π²/M³ of the phase energy. -/
theorem phase_energy_prefactor (M : ℝ) (hM : 0 < M) :
    (2 * π / M) ^ 2 / (2 * M) = 2 * π ^ 2 / M ^ 3 := by
  ring

/-- The expression (M−1)M(2M−1)/6 − M(M−1)²/4 for the sum Σk² of the squared orbital labels equals M(M²−1)/12. -/
theorem squared_label_sum_simplifies (M : ℝ) (hM : 0 < M) :
    (M - 1) * M * (2 * M - 1) / 6 - M * (M - 1) ^ 2 / 4 = M * (M ^ 2 - 1) / 12 := by
  ring

/-- The coefficient (π²/6)(1 − 1/M²) of ∫n̄³dx in the phase energy, multiplied by the bound 2M²b on that integral, equals (π²/3)(M²−1)b, where b is T_x. -/
theorem phase_energy_bound_simplifies (b M : ℝ) (hb : 0 < b) (hM : 0 < M) :
    π ^ 2 / 6 * (1 - 1 / M ^ 2) * 2 * M ^ 2 * b = π ^ 2 / 3 * (M ^ 2 - 1) * b := by
  field_simp
  ring

/-- For the exponential density with exponent a, the derivative of the kinetic energy bound 2ab − 5b²/8 with respect to the auxiliary charge b vanishes at b = 8a/5. -/
theorem kinetic_lower_bound_stationary_charge (a : ℝ) (ha : 0 < a) :
    deriv (fun b ↦ 2 * a * b - 5 * b ^ 2 / 8) (8 * a / 5) = 0 := by
  have hder : HasDerivAt (fun b ↦ 2 * a * b - 5 * b ^ 2 / 8) _ (8 * a / 5) :=
    ((hasDerivAt_id' _).const_mul (2 * a)).fun_sub ((((hasDerivAt_id' _).fun_pow 2).const_mul 5).div_const 8)
  rw [hder.deriv]
  ring

/-- At the auxiliary charge b = 8a/5, the kinetic energy bound 2ab − 5b²/8 takes the value 8a²/5. -/
theorem kinetic_lower_bound_at_stationary_charge (a : ℝ) (ha : 0 < a) :
    2 * a * (8 * a / 5) - 5 * (8 * a / 5) ^ 2 / 8 = 8 * a ^ 2 / 5 := by
  ring

/-- The determinant's kinetic energy ba² plus its nuclear attraction energy −2za equals b(a − z/b)² − z²/b, where b is the ratio of the kinetic energy to T_W. -/
theorem kinetic_plus_attraction_completed_square (z a b : ℝ) (hz : 0 < z) (ha : 0 < a) (hb : 0 < b) :
    b * a ^ 2 - 2 * z * a = b * (a - z / b) ^ 2 - z ^ 2 / b := by
  field_simp
  ring

end KineticEnergyOfHarrimanSDeterminant
